import Mathlib

/-!
# Coulomb and Breit energy gradients in a model core with one rotation

A model Dirac–Hartree–Fock core has one occupied Kramers pair s and one unoccupied pair t. Both partners rotate by the same real angle th, so each occupied spinor is s·cos th + t·sin th. The Coulomb integrals are assumed to be ⟨ab|1/r₁₂|ce⟩ = u·q_ac·q_be, with each factor conserving the partner label; u is the Coulomb repulsion of the s pair, q_ss = 1, q_tt = tau1 and q_st = chi1. The one-electron elements are h_ss = 0, h_tt = d and h_st = −u·chi1. The core energy without the Breit interaction is then

E_C = 2d·sin²th − 4u·chi1·sin th·cos th + u·(cos²th + tau1·sin²th + 2·chi1·sin th·cos th)².

The core Breit energy is assumed to be

W = be·(cos²th + 2·eta1·sin th·cos th)²,

where be is its value at th = 0 and eta1 is a dimensionless s–t mixing coefficient. The parameters d, u, tau1, chi1, be and eta1 are taken positive.
-/

open Real

namespace CoulombAndBreitEnergyGradientsIn

/-- The derivative of the model core energy E_C with respect to the rotation angle th vanishes at th = 0, so the unrotated core is a stationary point of the energy without the Breit interaction. -/
theorem coulomb_core_energy_stationary_at_zero_rotation (d u tau1 chi1 : ℝ) (hd : 0 < d) (hu : 0 < u) (htau1 : 0 < tau1) (hchi1 : 0 < chi1) :
    deriv (fun th ↦ 2 * d * (sin th) ^ 2 - 4 * u * chi1 * sin th * cos th + u * ((cos th) ^ 2 + tau1 * (sin th) ^ 2 + 2 * chi1 * sin th * cos th) ^ 2) 0 = 0 := by
  have hder : HasDerivAt (fun th ↦ 2 * d * (sin th) ^ 2 - 4 * u * chi1 * sin th * cos th + u * ((cos th) ^ 2 + tau1 * (sin th) ^ 2 + 2 * chi1 * sin th * cos th) ^ 2) _ 0 :=
    ((((hasDerivAt_id' _).sin.fun_pow 2).const_mul (2 * d)).fun_sub (((hasDerivAt_id' _).sin.const_mul (4 * u * chi1)).fun_mul (hasDerivAt_id' _).cos)).fun_add ((((((hasDerivAt_id' _).cos.fun_pow 2).fun_add (((hasDerivAt_id' _).sin.fun_pow 2).const_mul tau1)).fun_add (((hasDerivAt_id' _).sin.const_mul (2 * chi1)).fun_mul (hasDerivAt_id' _).cos)).fun_pow 2).const_mul u)
  rw [hder.deriv]
  simp
  ring

/-- The derivative of the model core Breit energy W with respect to the rotation angle th equals 4·be·eta1 at th = 0. -/
theorem breit_core_energy_gradient_at_zero_rotation (be eta1 : ℝ) (hbe : 0 < be) (heta1 : 0 < eta1) :
    deriv (fun th ↦ be * ((cos th) ^ 2 + 2 * eta1 * sin th * cos th) ^ 2) 0 = 4 * be * eta1 := by
  have hder : HasDerivAt (fun th ↦ be * ((cos th) ^ 2 + 2 * eta1 * sin th * cos th) ^ 2) _ 0 :=
    ((((hasDerivAt_id' _).cos.fun_pow 2).fun_add (((hasDerivAt_id' _).sin.const_mul (2 * eta1)).fun_mul (hasDerivAt_id' _).cos)).fun_pow 2).const_mul be
  rw [hder.deriv]
  simp
  ring

end CoulombAndBreitEnergyGradientsIn
